import Mathlib

/-!
# Edge pressures in the film under a tilting strip

A long rigid strip of width W lies parallel to a fixed substrate, across a thin fluid film of thickness h and viscosity mu. It tilts slightly about its central long axis at the rate w, the time derivative of the tilt angle. The coordinate x runs across the strip from the axis, and positive w raises the side x > 0. The fluid is incompressible and Newtonian with constant viscosity, it does not slip at the walls, and its inertia is negligible. To first order in the tilt, the film pressure measured from ambient is p(x) = −2·mu·w·x·(W²/4 − x²)/h³. The theorems evaluate this expression at the two long edges, where the pressure should be ambient.
-/

open Real

namespace EdgePressuresInTheFilmUnder

/-- The expression for the film pressure, measured from ambient, vanishes at the rising edge x = W/2. -/
theorem film_pressure_zero_at_rising_edge (W h mu w : ℝ) (hW : 0 < W) (hh : 0 < h) (hmu : 0 < mu) (hw : 0 < w) :
    (-2) * mu * w * (W / 2) * (W ^ 2 / 4 - (W / 2) ^ 2) / h ^ 3 = 0 := by
  ring

/-- The expression for the film pressure, measured from ambient, vanishes at the sinking edge x = −W/2. -/
theorem film_pressure_zero_at_sinking_edge (W h mu w : ℝ) (hW : 0 < W) (hh : 0 < h) (hmu : 0 < mu) (hw : 0 < w) :
    (-2) * mu * w * ((-W) / 2) * (W ^ 2 / 4 - ((-W) / 2) ^ 2) / h ^ 3 = 0 := by
  ring

end EdgePressuresInTheFilmUnder
